import Mathlib

/-!
# Dipole spectrum and forward frequency shift in planar channelling radiation

A positron with Lorentz factor γ ≫ 1 oscillates with amplitude a and angular frequency ω₀ in a shallow harmonic well between crystal planes. Its radiation is treated classically, without recoil or collisions. Ks denotes γaω₀/c, the steepest slope of the orbit in units of 1/γ. At a small angle θ to the mean direction of travel, the fundamental has frequency ω = ω_max/(1 + Ks²/2 + γ²θ²), where ω_max = 2γ²ω₀ is the dipole edge.

The variable z is ω/ω_max, physically at most 1. In the dipole limit Ks ≪ 1, γ²θ² = 1/z − 1. In the frame moving with the mean velocity, the photon direction cosine along the travel axis is then μ = 2z − 1, with normalised distribution 3(1 + μ²)/8. The normalised laboratory power spectrum is 3z(1 − 2z + 2z²). The theorems are algebraic identities for these quantities.
-/

open Real

namespace DipoleSpectrumAndForwardFrequencyShift

/-- The dipole pattern 3(1 + μ²)/8 at μ = 2z − 1, multiplied by the factor dμ/dz = 2, equals 3(1 − 2z + 2z²)/2, the normalised distribution of photon number over z. -/
theorem dipole_photon_distribution_in_frequency (z : ℝ) (hz : 0 < z) :
    2 * (3 * (1 + (2 * z - 1) ^ 2) / 8) = 3 * (1 - 2 * z + 2 * z ^ 2) / 2 := by
  ring

/-- For z > 0, the expression [3/(1 + u)³]·[1 − 2u/(1 + u)²], taken at u = γ²θ² = 1/z − 1 and multiplied by |du/dz| = 1/z², equals the dipole power spectrum 3z(1 − 2z + 2z²). -/
theorem dipole_power_spectrum_from_angle_variable (z : ℝ) (hz : 0 < z) (hne : (1 + (1 / z - 1)) ^ 3 ≠ 0) (hne1 : (1 + (1 / z - 1)) ^ 2 ≠ 0) :
    3 / (1 + (1 / z - 1)) ^ 3 * (1 - 2 * (1 / z - 1) / (1 + (1 / z - 1)) ^ 2) / z ^ 2 = 3 * z * (1 - 2 * z + 2 * z ^ 2) := by
  field_simp
  ring

/-- The polynomial 1 − 4z + 6z², which is one third of the slope of the dipole power spectrum with respect to z, equals 6(z − 1/3)² + 1/3. -/
theorem dipole_spectrum_slope_completed_square (z : ℝ) (hz : 0 < z) :
    1 - 4 * z + 6 * z ^ 2 = 6 * (z - 1 / 3) ^ 2 + 1 / 3 := by
  ring

/-- For Ks > 0, the fractional shift 1 − 1/(1 + Ks²/2) of the forward fundamental below the dipole edge equals Ks²/(2 + Ks²). -/
theorem forward_fundamental_fractional_shift (Ks : ℝ) (hKs : 0 < Ks) :
    1 - 1 / (1 + Ks ^ 2 / 2) = Ks ^ 2 / (2 + Ks ^ 2) := by
  field_simp
  ring

end DipoleSpectrumAndForwardFrequencyShift
